import Mathlib

/-!
# Pressure power and temperature modulation of electrons in a two-frequency discharge

Electrons in a periodically driven discharge have a density that is constant in time; x is position and t is time. The first theorem uses scaled quantities: density nt = 1 + a·x², temperature Tt = 1 + b·x·cos t, flux cos t and pressure nt·Tt, with positive constants a and b.

In the second, the flux Gam has amplitude A1 at the angular frequency om and A2 at 2·om, with phase th in the second harmonic. The temperature modulation is q·resp, where q = 2·T₀·g/(3·n), T₀ is the uniform mean temperature, n the density and g the derivative of ln n with respect to x; q is taken positive. Its equation is of first order in the flux, without electron source or heat conduction, and energy loss is modelled by the relaxation rate nu.
-/

open Real

namespace PressurePowerAndTemperatureModulationOf

/-- For the given density, temperature and flux, the pressure power (flux divided by density, times the pressure gradient) is the sum of an ambipolar part with the gradient of the logarithm of the density and a part with the temperature gradient. -/
theorem pressure_power_eq_ambipolar_add_temperature_gradient (x t a b Tt nt : ℝ) (hx : 0 < x) (ht : 0 < t) (ha : 0 < a) (hb : 0 < b)
    (eTt : Tt = 1 + b * x * cos t) (ent : nt = 1 + a * x ^ 2) :
    cos t / nt * deriv (fun x ↦ (1 + a * x ^ 2) * (1 + b * x * cos t)) x = cos t * Tt * deriv (fun x ↦ log (1 + a * x ^ 2)) x + cos t * deriv (fun x ↦ 1 + b * x * cos t) x := by
  subst ent eTt
  have hder1 : HasDerivAt (fun x ↦ (1 + a * x ^ 2) * (1 + b * x * cos t)) _ x :=
    ((((hasDerivAt_id' _).fun_pow 2).const_mul a).const_add 1).fun_mul ((((hasDerivAt_id' _).const_mul b).mul_const (cos t)).const_add 1)
  have hder2 : HasDerivAt (fun x ↦ log (1 + a * x ^ 2)) _ x :=
    ((((hasDerivAt_id' _).fun_pow 2).const_mul a).const_add 1).log (by positivity)
  have hder3 : HasDerivAt (fun x ↦ 1 + b * x * cos t) _ x :=
    (((hasDerivAt_id' _).const_mul b).mul_const (cos t)).const_add 1
  rw [hder1.deriv, hder2.deriv, hder3.deriv]
  field_simp

/-- The temperature modulation q·resp satisfies the relaxation equation driven by the two-frequency flux: its time derivative plus nu times the modulation equals q·Gam. -/
theorem temperature_modulation_solves_relaxation_equation (t nu om A1 A2 q th Gam resp : ℝ) (ht : 0 < t) (hnu : 0 < nu) (hom : 0 < om)
    (hA1 : 0 < A1) (hA2 : 0 < A2) (hq : 0 < q) (hth : 0 < th)
    (eGam : Gam = A1 * cos (om * t) + A2 * cos (2 * om * t + th))
    (eresp : resp = A1 * (nu * cos (om * t) + om * sin (om * t)) / (nu ^ 2 + om ^ 2) + A2 * (nu * cos (2 * om * t + th) + 2 * om * sin (2 * om * t + th)) / (nu ^ 2 + 4 * om ^ 2)) :
    deriv (fun t ↦ q * (A1 * (nu * cos (om * t) + om * sin (om * t)) / (nu ^ 2 + om ^ 2) + A2 * (nu * cos (2 * om * t + th) + 2 * om * sin (2 * om * t + th)) / (nu ^ 2 + 4 * om ^ 2))) t + nu * q * resp = q * Gam := by
  subst eresp eGam
  have hder : HasDerivAt (fun t ↦ q * (A1 * (nu * cos (om * t) + om * sin (om * t)) / (nu ^ 2 + om ^ 2) + A2 * (nu * cos (2 * om * t + th) + 2 * om * sin (2 * om * t + th)) / (nu ^ 2 + 4 * om ^ 2))) _ t :=
    (((((((hasDerivAt_id' _).const_mul om).cos.const_mul nu).fun_add (((hasDerivAt_id' _).const_mul om).sin.const_mul om)).const_mul A1).div_const (nu ^ 2 + om ^ 2)).fun_add (((((((hasDerivAt_id' _).const_mul (2 * om)).add_const th).cos.const_mul nu).fun_add ((((hasDerivAt_id' _).const_mul (2 * om)).add_const th).sin.const_mul (2 * om))).const_mul A2).div_const (nu ^ 2 + 4 * om ^ 2))).const_mul q
  rw [hder.deriv]
  field_simp
  ring

end PressurePowerAndTemperatureModulationOf
